import Mathlib

/-!
# Lognormal threshold-voltage roll-off of a transistor with Gaussian gate length

A transistor's threshold voltage is a long-channel value minus the roll-off R(x) = Cs·exp(−x/(2l)), where x is the gate length, l the scale length and Cs a positive prefactor. The only random variable is x, taken as Gaussian on the whole real line with mean x0 and standard deviation sg. Write r0 = R(x0) for the median roll-off and s = sg/(2l). The roll-off is then lognormal, with density p(r) = exp(−ln²(r/r0)/(2s²))/(√(2π)·s·r).

A gate z standard deviations shorter than the mean has roll-off r0·exp(u), where u = z·s. A Gaussian fitted at the median is the tangent in z and gives r0·(1 + u) instead. The relative shortfall is the exact roll-off minus the fitted one, divided by the exact one. The moment of order n of the roll-off is r0ⁿ/√(2π) times the integral of exp(n·s·z − z²/2) over z.
-/

open Real

namespace LognormalThresholdVoltageRollOffOf

/-- The width of the Gaussian fitted at the median, −sg times the derivative of the roll-off with respect to gate length at x0, equals sg/(2l) times the roll-off at x0. -/
theorem fitted_width_eq_s_mul_median_rolloff (l sg x0 Cs : ℝ) (hl : 0 < l) (hsg : 0 < sg) (hx0 : 0 < x0) (hCs : 0 < Cs) :
    (-sg) * deriv (fun x ↦ Cs * exp ((-x) / (2 * l))) x0 = sg / (2 * l) * Cs * exp ((-x0) / (2 * l)) := by
  have hder : HasDerivAt (fun x ↦ Cs * exp ((-x) / (2 * l))) _ x0 :=
    ((hasDerivAt_id' _).fun_neg.div_const (2 * l)).exp.const_mul Cs
  rw [hder.deriv]
  ring

/-- At the median r0, the lognormal density equals 1/(√(2π)·s·r0), the peak height of a Gaussian with standard deviation s·r0. -/
theorem lognormal_density_at_median_eq_gaussian_peak (s r0 : ℝ) (hs : 0 < s) (hr0 : 0 < r0) :
    exp ((-(log (r0 / r0)) ^ 2) / (2 * s ^ 2)) / (√(2 * π) * s * r0) = 1 / (√(2 * π) * s * r0) := by
  norm_num

/-- For positive s, z and n, the exponent n·s·z − z²/2 in the moment integral equals −(z − n·s)²/2 + n²s²/2. -/
theorem moment_exponent_complete_square (s z n : ℝ) (hs : 0 < s) (hz : 0 < z) (hn : 0 < n) :
    n * s * z - z ^ 2 / 2 = (-(z - n * s) ^ 2) / 2 + n ^ 2 * s ^ 2 / 2 := by
  ring

/-- The one-sigma roll-off steps away from the median, r0·(exp(s) − 1) toward short gates and r0·(1 − exp(−s)) toward long gates, differ by r0·(exp(s) − 1)·(1 − exp(−s)). -/
theorem one_sigma_step_difference_factorizes (s r0 : ℝ) (hs : 0 < s) (hr0 : 0 < r0) :
    r0 * (exp s - 1) - r0 * (1 - exp (-s)) = r0 * (exp s - 1) * (1 - exp (-s)) := by
  simp only [Real.exp_add, Real.exp_sub, Real.exp_neg]
  field_simp

/-- For u > 0, the relative shortfall of the Gaussian fit, (exp(u) − 1 − u)/exp(u), equals 1 − (1 + u)·exp(−u). -/
theorem relative_shortfall_closed_form (u : ℝ) (hu : 0 < u) :
    (exp u - 1 - u) / exp u = 1 - (1 + u) * exp (-u) := by
  simp only [Real.exp_add, Real.exp_sub, Real.exp_neg]
  field_simp
  ring

/-- For u > 0, the derivative of the relative shortfall 1 − (1 + u)·exp(−u) with respect to u is u·exp(−u). -/
theorem relative_shortfall_derivative (u : ℝ) (hu : 0 < u) :
    deriv (fun u ↦ 1 - (1 + u) * exp (-u)) u = u * exp (-u) := by
  have hder : HasDerivAt (fun u ↦ 1 - (1 + u) * exp (-u)) _ u :=
    (((hasDerivAt_id' _).const_add 1).fun_mul (hasDerivAt_id' _).fun_neg.exp).const_sub 1
  rw [hder.deriv]
  ring

end LognormalThresholdVoltageRollOffOf
